import Mathlib

/-!
# Dopant population on a growing crystal surface

Dopant atoms ride on the surface of a crystal that grows at a constant rate. While the thickness dz grows, a surface atom is built into the crystal with probability a·dz and desorbs with probability b·dz, where a and b are constant.

After the dopant source is shut off, z is the thickness grown since shut-off, S0 the number of surface dopant atoms per area at shut-off, and Sig that number at z.

While the source is open, x is the thickness grown since it was opened on a dopant-free surface, s the constant number of atoms delivered per area and per grown thickness, and Sup the number of surface dopant atoms per area at x. The decay length is L = 1/(a + b).
-/

open Real

namespace DopantPopulationOnAGrowingCrystal

/-- The exponentially decaying surface population Sig = S0·exp(−(a + b)·z) satisfies the balance dSig/dz = −(a + b)·Sig. -/
theorem surface_population_satisfies_balance_after_shutoff (z S0 a b Sig : ℝ) (hz : 0 < z) (hS0 : 0 < S0) (ha : 0 < a) (hb : 0 < b)
    (eSig : Sig = S0 * exp ((-(a + b)) * z)) :
    deriv (fun z ↦ S0 * exp ((-(a + b)) * z)) z = (-(a + b)) * Sig := by
  subst eSig
  have hder : HasDerivAt (fun z ↦ S0 * exp ((-(a + b)) * z)) _ z :=
    ((hasDerivAt_id' _).const_mul (-(a + b))).exp.const_mul S0
  rw [hder.deriv]
  ring

/-- The surface population Sup = s·L·(1 − exp(−x/L)) satisfies the balance with constant supply, dSup/dx = s − Sup/L. -/
theorem surface_population_satisfies_balance_during_supply (L s x Sup : ℝ) (hL : 0 < L) (hs : 0 < s) (hx : 0 < x)
    (eSup : Sup = s * L * (1 - exp ((-x) / L))) :
    deriv (fun x ↦ s * L * (1 - exp ((-x) / L))) x = s - Sup / L := by
  subst eSup
  have hder : HasDerivAt (fun x ↦ s * L * (1 - exp ((-x) / L))) _ x :=
    (((hasDerivAt_id' _).fun_neg.div_const L).exp.const_sub 1).const_mul (s * L)
  rw [hder.deriv]
  field_simp
  ring

end DopantPopulationOnAGrowingCrystal
